import Mathlib

/-!
# Optimal checkpoint interval for exponentially distributed failures

A computation suffers immediately detected Poisson failures at rate λ (lm). Each segment consists of useful work of duration τ and a checkpoint of duration C. A failure forces a restart of duration R (rs), after which the segment is repeated. Put xx = λτ and ep = λC. If restarts are failure-free, the slowdown, the expected elapsed time per unit of useful work, is (1 + λR)·g(xx), where g(xx) = (exp(xx + ep) − 1)/xx. Define h(xx) = 1 − (1 − xx)·exp(xx + ep). Derivatives are taken with respect to xx at fixed ep.

If failures also strike during restarts and make them begin again, the mean restart time DR = (exp(λR) − 1)/λ, taken here as a hypothesis, replaces R in the expected segment time (R + 1/λ)·(exp(λ(τ + C)) − 1).
-/

open Real

namespace OptimalCheckpointIntervalForExponentiallyDistributed

/-- For positive xx and ep, the derivative with respect to xx of the slowdown factor g(xx) = (exp(xx + ep) − 1)/xx is h(xx)/xx², where h(xx) = 1 − (1 − xx)·exp(xx + ep). -/
theorem deriv_reduced_slowdown (xx ep : ℝ) (hxx : 0 < xx) (hep : 0 < ep) :
    deriv (fun xx ↦ (exp (xx + ep) - 1) / xx) xx = (1 - (1 - xx) * exp (xx + ep)) / xx ^ 2 := by
  have hder : HasDerivAt (fun xx ↦ (exp (xx + ep) - 1) / xx) _ xx :=
    (((hasDerivAt_id' _).add_const ep).exp.sub_const 1).fun_div (hasDerivAt_id' _) (by positivity)
  rw [hder.deriv]
  ring

/-- For positive xx and ep, the numerator h(xx) = 1 − (1 − xx)·exp(xx + ep) of the slope of g has derivative xx·exp(xx + ep) with respect to xx. -/
theorem deriv_slowdown_slope_numerator (xx ep : ℝ) (hxx : 0 < xx) (hep : 0 < ep) :
    deriv (fun xx ↦ 1 - (1 - xx) * exp (xx + ep)) xx = xx * exp (xx + ep) := by
  have hder : HasDerivAt (fun xx ↦ 1 - (1 - xx) * exp (xx + ep)) _ xx :=
    (((hasDerivAt_id' _).const_sub 1).fun_mul ((hasDerivAt_id' _).add_const ep).exp).const_sub 1
  rw [hder.deriv]
  ring

/-- For positive failure rate λ and restart duration R, if the mean restart time is DR = (exp(λR) − 1)/λ, then the prefactor DR + 1/λ of the expected segment time equals exp(λR)/λ. -/
theorem segment_time_prefactor_with_restart_failures (lm rs DR : ℝ) (hlm : 0 < lm) (hrs : 0 < rs) (eDR : DR = (exp (lm * rs) - 1) / lm) :
    DR + 1 / lm = exp (lm * rs) / lm := by
  subst eDR
  ring

end OptimalCheckpointIntervalForExponentiallyDistributed
